import Mathlib

/-!
# Uniform-field concentration profile and first space-charge correction in a thin film

A univalent cation crosses a thin liquid film in steady, one-dimensional, dilute transport, with no countercharge in the film. x is the distance from side 1 divided by the film thickness L, and p and q are the cation concentrations just inside the film at sides 1 and 2. v = F(φ₁ − φ₂)/RT is the scaled voltage, taken as positive. In a uniform field the scaled potential is v(1 − x) and the concentration is cprof = A + B·exp(v·x), with A = (p·exp v − q)/(exp v − 1) and B = (q − p)/(exp v − 1).

The cation's own charge changes the scaled potential to v(1 − x) + βw to first order in β = F²L²/(εᵣε₀RT), where w = A·x(1 − x)/2 + B·(1 + (exp v − 1)·x − exp(v·x))/v². The edge potentials are held fixed.
-/

open Real

namespace UniformFieldConcentrationProfileAndFirst

/-- At x = 1 the uniform-field concentration profile takes the value q, the concentration just inside the film at side 2. -/
theorem uniform_field_concentration_at_side_two (v p q : ℝ) (hv : 0 < v) (hp : 0 < p) (hq : 0 < q) (hne : exp v - 1 ≠ 0) :
    (p * exp v - q) / (exp v - 1) + (q - p) / (exp v - 1) * exp (v * 1) = q := by
  field_simp
  ring

/-- The first-order potential correction w is zero at x = 0, written here with 1 added to both sides. -/
theorem potential_correction_vanishes_at_side_one (v p q : ℝ) (hv : 0 < v) (hp : 0 < p) (hq : 0 < q) (hne : exp v - 1 ≠ 0) :
    (p * exp v - q) / (exp v - 1) * 0 * (1 - 0) / 2 + (q - p) / (exp v - 1) * (1 + (exp v - 1) * 0 - exp (v * 0)) / v ^ 2 + 1 = 1 := by
  norm_num

/-- The first-order potential correction w is zero at x = 1, written here with 1 added to both sides. -/
theorem potential_correction_vanishes_at_side_two (v p q : ℝ) (hv : 0 < v) (hp : 0 < p) (hq : 0 < q) (hne : exp v - 1 ≠ 0) :
    (p * exp v - q) / (exp v - 1) * 1 * (1 - 1) / 2 + (q - p) / (exp v - 1) * (1 + (exp v - 1) * 1 - exp (v * 1)) / v ^ 2 + 1 = 1 := by
  ring

end UniformFieldConcentrationProfileAndFirst
